import Mathlib

/-!
# Steady temperature in a die under a periodic array of heated stripes

A die of thickness LL and constant, isotropic conductivity kk conducts heat steadily by Fourier's law, without internal sources. A uniform flux enters the top face on parallel stripes of width w and pitch pp, and none between them. The back face passes heat to a sink through a heat transfer coefficient hh. The depth z is measured from the heated face. Flux and temperature are split into a mean over one period and cosine harmonics. Harmonic number m has wavenumber kap = 2πm/pp and Biot number B = hh/(kk·kap), and ph = πw/pp.

The symbol qq is a heat flux: the mean flux in the two theorems on the mean profile, the flux amplitude of one harmonic in the top-face condition for that harmonic, and the flux on a stripe in the last theorem. Derivatives are taken with respect to z.
-/

open Real

namespace SteadyTemperatureInADieUnder

/-- For the mean temperature rise above the sink, qq·(1/hh + (LL − z)/kk), the conductive flux, −kk times its derivative in z, equals the mean flux qq at every depth z > 0. -/
theorem mean_profile_carries_mean_flux (z kk LL hh qq : ℝ) (hz : 0 < z) (hkk : 0 < kk) (hLL : 0 < LL) (hhh : 0 < hh)
    (hqq : 0 < qq) :
    (-kk) * deriv (fun z ↦ qq * (1 / hh + (LL - z) / kk)) z = qq := by
  have hder : HasDerivAt (fun z ↦ qq * (1 / hh + (LL - z) / kk)) _ z :=
    ((((hasDerivAt_id' _).const_sub LL).div_const kk).const_add (1 / hh)).const_mul qq
  rw [hder.deriv]
  field_simp

/-- At the back face z = LL, hh times the mean temperature rise above the sink equals the mean flux qq. -/
theorem mean_profile_passes_mean_flux_to_sink (kk LL hh qq : ℝ) (hkk : 0 < kk) (hLL : 0 < LL) (hhh : 0 < hh) (hqq : 0 < qq) :
    hh * (qq * (1 / hh + (LL - LL) / kk)) = qq := by
  field_simp
  ring

/-- For the harmonic's depth profile (qq/(kk·kap))·[cosh(kap·(LL − z)) + B·sinh(kap·(LL − z))]/[sinh(kap·LL) + B·cosh(kap·LL)], −kk times its derivative in z at z = 0 equals the flux amplitude qq. -/
theorem harmonic_profile_meets_top_face_flux_condition (kap kk LL qq B : ℝ) (hkap : 0 < kap) (hkk : 0 < kk) (hLL : 0 < LL) (hqq : 0 < qq)
    (hB : 0 < B) :
    (-kk) * deriv (fun z ↦ qq / (kk * kap) * (cosh (kap * (LL - z)) + B * sinh (kap * (LL - z))) / (sinh (kap * LL) + B * cosh (kap * LL))) 0 = qq := by
  have hder : HasDerivAt (fun z ↦ qq / (kk * kap) * (cosh (kap * (LL - z)) + B * sinh (kap * (LL - z))) / (sinh (kap * LL) + B * cosh (kap * LL))) _ 0 :=
    (((((hasDerivAt_id' _).const_sub LL).const_mul kap).cosh.fun_add ((((hasDerivAt_id' _).const_sub LL).const_mul kap).sinh.const_mul B)).const_mul (qq / (kk * kap))).div_const (sinh (kap * LL) + B * cosh (kap * LL))
  rw [hder.deriv]
  field_simp
  ring

/-- The ratio of hyperbolic functions in a harmonic's depth profile, taken at the heated face, equals (1 + B·tanh(kap·LL))/(tanh(kap·LL) + B). -/
theorem harmonic_surface_factor_in_tanh_form (kap LL B : ℝ) (hkap : 0 < kap) (hLL : 0 < LL) (hB : 0 < B) :
    (cosh (kap * LL) + B * sinh (kap * LL)) / (sinh (kap * LL) + B * cosh (kap * LL)) = (1 + B * tanh (kap * LL)) / (tanh (kap * LL) + B) := by
  rw [Real.tanh_eq_sinh_div_cosh]
  field_simp

/-- The flux amplitude 2·qq·sin(m·ph)/(πm) of harmonic m of the stripes, divided by the conductivity kk times the wavenumber 2πm/pp, equals (qq·pp/(π²·kk))·sin(m·ph)/m². -/
theorem stripe_harmonic_temperature_prefactor (kk qq pp ph m : ℝ) (hkk : 0 < kk) (hqq : 0 < qq) (hpp : 0 < pp) (hph : 0 < ph)
    (hm : 0 < m) :
    2 * qq * sin (m * ph) / (π * m) / (kk * 2 * π * m / pp) = qq * pp / (π ^ 2 * kk) * sin (m * ph) / m ^ 2 := by
  field_simp

end SteadyTemperatureInADieUnder
